import Mathlib

/-!
# Thermal-mismatch stress and yield of a tin finish on a ceramic body

A flat ceramic body carries on each face a termination layer and, on top, a tin finish. The layers are isotropic, elastic up to yield, perfectly bonded and stress-free before a uniform heating by D. Far from the edges they share one in-plane strain, equal in all directions; est is its value at zero net in-plane force.

Expansion coefficients are a1 (finish), a2 (body) and a3 (termination). With the biaxial modulus E/(1 − ν), R1 and R2 are twice the modulus times thickness of one termination or finish layer, divided by modulus times thickness of the body. M1 is the finish's biaxial modulus, sf its in-plane stress (tension positive), x an added strain.

For yield, Y, n and s are the finish's Young's modulus, Poisson ratio and yield stress; ty is the thin-layer temperature rise to yield for a1 > a2. In the von Mises derivatives, s is instead the equal in-plane stress, and p1 and p3 are varied principal stresses.
-/

open Real

namespace ThermalMismatchStressAndYieldOf

/-- If the common in-plane strain exceeds est by x, the elastic energy per unit area, divided by the biaxial modulus times thickness of the body, is higher by (1 + R1 + R2)x². -/
theorem elastic_energy_excess_above_balance_strain (a1 a2 a3 D R1 R2 x est : ℝ) (ha1 : 0 < a1) (ha2 : 0 < a2) (ha3 : 0 < a3) (hD : 0 < D)
    (hR1 : 0 < R1) (hR2 : 0 < R2) (hx : 0 < x)
    (eest : est = D * (a2 + R1 * a3 + R2 * a1) / (1 + R1 + R2)) :
    (est + x - a2 * D) ^ 2 + R1 * (est + x - a3 * D) ^ 2 + R2 * (est + x - a1 * D) ^ 2 - ((est - a2 * D) ^ 2 + R1 * (est - a3 * D) ^ 2 + R2 * (est - a1 * D) ^ 2) = (1 + R1 + R2) * x ^ 2 := by
  subst eest
  field_simp
  ring

/-- The biaxial modulus of the finish times its elastic strain est − a1·D equals the stress sf, written with the expansion differences between finish and body and between finish and termination. -/
theorem finish_stress_from_common_strain (a1 a2 a3 D M1 R1 R2 est sf : ℝ) (ha1 : 0 < a1) (ha2 : 0 < a2) (ha3 : 0 < a3)
    (hD : 0 < D) (hM1 : 0 < M1) (hR1 : 0 < R1) (hR2 : 0 < R2)
    (eest : est = D * (a2 + R1 * a3 + R2 * a1) / (1 + R1 + R2))
    (esf : sf = (-M1) * D * (a1 - a2 + R1 * (a1 - a3)) / (1 + R1 + R2)) :
    M1 * (est - a1 * D) = sf := by
  subst esf eest
  field_simp
  ring

/-- The relative shortfall of the finish stress from its thin-layer limit equals (R2 + R1(a3 − a2)/(a1 − a2))/(1 + R1 + R2). -/
theorem relative_shortfall_from_thin_layer_stress (a1 a2 a3 R1 R2 : ℝ) (ha1 : 0 < a1) (ha2 : 0 < a2) (ha3 : 0 < a3) (hR1 : 0 < R1)
    (hR2 : 0 < R2) (hne : a1 - a2 ≠ 0) :
    1 - (1 + R1 * (a1 - a3) / (a1 - a2)) / (1 + R1 + R2) = (R2 + R1 * (a3 - a2) / (a1 - a2)) / (1 + R1 + R2) := by
  field_simp
  ring

/-- The derivative of the temperature rise to yield with respect to the expansion coefficient a1 of the finish, divided by that temperature rise, is −1/(a1 − a2). -/
theorem relative_sensitivity_of_yield_temperature_to_finish_expansion (Y a1 a2 s n ty : ℝ) (hY : 0 < Y) (ha1 : 0 < a1) (ha2 : 0 < a2) (hs : 0 < s) (hn : 0 < n)
    (hne : Y * (a1 - a2) ≠ 0) (hne1 : ty ≠ 0) (hne2 : a1 - a2 ≠ 0)
    (ety : ty = s * (1 - n) / (Y * (a1 - a2))) :
    deriv (fun a1 ↦ s * (1 - n) / (Y * (a1 - a2))) a1 / ty = (-1) / (a1 - a2) := by
  subst ety
  have hder : HasDerivAt (fun a1 ↦ s * (1 - n) / (Y * (a1 - a2))) _ a1 :=
    (hasDerivAt_const _ (s * (1 - n))).fun_div (((hasDerivAt_id' _).sub_const a2).const_mul Y) hne
  rw [hder.deriv]
  grind

/-- At principal stresses s, s and 0, the derivative of the squared von Mises stress with respect to the first in-plane principal stress is s. -/
theorem von_mises_square_derivative_in_plane (s : ℝ) (hs : 0 < s) :
    deriv (fun p1 ↦ ((p1 - s) ^ 2 + (s - 0) ^ 2 + (0 - p1) ^ 2) / 2) s = s := by
  have hder : HasDerivAt (fun p1 ↦ ((p1 - s) ^ 2 + (s - 0) ^ 2 + (0 - p1) ^ 2) / 2) _ s :=
    (((((hasDerivAt_id' _).sub_const s).fun_pow 2).add_const ((s - 0) ^ 2)).fun_add (((hasDerivAt_id' _).const_sub 0).fun_pow 2)).div_const 2
  rw [hder.deriv]
  ring

/-- At principal stresses s, s and 0, the derivative of the squared von Mises stress with respect to the principal stress normal to the plate is −2s. -/
theorem von_mises_square_derivative_along_normal (s : ℝ) (hs : 0 < s) :
    deriv (fun p3 ↦ ((s - s) ^ 2 + (s - p3) ^ 2 + (p3 - s) ^ 2) / 2) 0 = (-2) * s := by
  have hder : HasDerivAt (fun p3 ↦ ((s - s) ^ 2 + (s - p3) ^ 2 + (p3 - s) ^ 2) / 2) _ 0 :=
    (((((hasDerivAt_id' _).const_sub s).fun_pow 2).const_add ((s - s) ^ 2)).fun_add (((hasDerivAt_id' _).sub_const s).fun_pow 2)).div_const 2
  rw [hder.deriv]
  ring

end ThermalMismatchStressAndYieldOf
